import Mathlib

/-!
# Electrode screening and dead layers in a thin-film capacitor

A dielectric film lies between two identical metal electrodes. Its relative permittivity follows the Curie-Weiss law Cw/(y − r), with Curie constant Cw, temperature y and Curie-Weiss temperature r. The apparent permittivity assigns the whole capacitance to a uniform film of the total thickness w between the electrodes.

Two models are considered. In the first, the electrodes screen charge over a finite depth, and l1 is the screening length divided by the metal's relative permittivity. The metal's electron density depends locally on the chemical potential, here as a·(√m)³ with constant a and zero-bias chemical potential m. The elementary charge is q, and p is the electrostatic potential relative to its value deep in the electrode. In the second, the electrodes screen perfectly, but a layer of thickness d and relative permittivity k2 replaces film material at each interface.
-/

open Real

namespace ElectrodeScreeningAndDeadLayersIn

/-- For an electron density proportional to the 3/2 power of the chemical potential, the derivative with respect to the electrostatic potential p at p = 0 is q times the derivative with respect to the chemical potential at m. -/
theorem deriv_electron_density_wrt_potential (q a m : ℝ) (hq : 0 < q) (ha : 0 < a) (hm : 0 < m) :
    deriv (fun p ↦ a * (√(m + q * p)) ^ 3) 0 = q * deriv (fun m ↦ a * (√m) ^ 3) m := by
  have hder1 : HasDerivAt (fun p ↦ a * (√(m + q * p)) ^ 3) _ 0 :=
    (((((hasDerivAt_id' _).const_mul q).const_add m).sqrt (by positivity)).fun_pow 3).const_mul a
  have hder2 : HasDerivAt (fun m ↦ a * (√m) ^ 3) _ m :=
    (((hasDerivAt_id' _).sqrt (by positivity)).fun_pow 3).const_mul a
  rw [hder1.deriv, hder2.deriv]
  ring

/-- With screening electrodes, the apparent permittivity of the Curie-Weiss film takes the Curie-Weiss form with the same Curie constant and a Curie-Weiss temperature lowered by 2·l1·Cw/w. -/
theorem apparent_permittivity_eq_shifted_curie_weiss (w l1 Cw y r : ℝ) (hw : 0 < w) (hl1 : 0 < l1) (hCw : 0 < Cw) (hy : 0 < y) (hr : 0 < r)
    (hne : 1 + 2 * l1 * (Cw / (y - r)) / w ≠ 0) (hne1 : y - r ≠ 0)
    (hne2 : y - (r - 2 * l1 * Cw / w) ≠ 0) :
    Cw / (y - r) / (1 + 2 * l1 * (Cw / (y - r)) / w) = Cw / (y - (r - 2 * l1 * Cw / w)) := by
  field_simp
  ring

/-- With a dead layer at each interface, the inverse apparent permittivity equals (w − 2d)/(w·Cw) times the difference between the temperature y and the shifted Curie-Weiss temperature r − 2d·Cw/(k2·(w − 2d)). -/
theorem inverse_apparent_permittivity_with_dead_layers (w Cw y r d k2 : ℝ) (hw : 0 < w) (hCw : 0 < Cw) (hy : 0 < y) (hr : 0 < r) (hd : 0 < d)
    (hk2 : 0 < k2) (hne : k2 * (w - 2 * d) ≠ 0) :
    ((w - 2 * d) * (y - r) / Cw + 2 * d / k2) / w = (w - 2 * d) / (w * Cw) * (y - r + 2 * d * Cw / (k2 * (w - 2 * d))) := by
  grind

end ElectrodeScreeningAndDeadLayersIn
